import Mathlib

/-!
# Mechanical gain over static etching for a two-state copper site

A copper site under a polishing slurry is bare or covered by a reacted layer. The layer forms at rate k1 and is removed by abrasion at rate k2 or, independently, by dissolution at rate k3. These rates are positive constants; static etching omits abrasion and keeps k1 and k3. The coverage θ, the probability of being covered, obeys dθ/dt = k1(1 − θ) − (k2 + k3)θ.

Ks is k1 + k2 + k3. The steady coverages are ths in polishing and th0 in static etching. The corresponding steady fluxes (mean layers removed per site and unit time) are Js and J0s. Gs = k1²k2/((k1 + k3)Ks) is the expression for the mechanical gain, the excess of Js over J0s. When abrasion is switched on in the static steady state, tht is the coverage a time t later.
-/

open Real

namespace MechanicalGainOverStaticEtchingFor

/-- At the polishing coverage ths = k1/Ks, formation of the layer balances its removal by abrasion and dissolution. -/
theorem polishing_coverage_is_steady (k1 k2 k3 Ks ths : ℝ) (hk1 : 0 < k1) (hk2 : 0 < k2) (hk3 : 0 < k3)
    (eKs : Ks = k1 + k2 + k3) (eths : ths = k1 / Ks) :
    k1 * (1 - ths) - (k2 + k3) * ths = 0 := by
  subst eths eKs
  field_simp
  ring

/-- At the static coverage th0 = k1/(k1 + k3), formation of the layer balances its dissolution. -/
theorem static_coverage_is_steady (k1 k3 th0 : ℝ) (hk1 : 0 < k1) (hk3 : 0 < k3) (eth0 : th0 = k1 / (k1 + k3)) :
    k1 * (1 - th0) - k3 * th0 = 0 := by
  subst eth0
  field_simp
  ring

/-- The steady polishing flux k1(k2 + k3)/Ks equals the formation rate k1 minus k1²/Ks. -/
theorem polishing_flux_eq_formation_rate_minus_deficit (k1 k2 k3 Ks Js : ℝ) (hk1 : 0 < k1) (hk2 : 0 < k2) (hk3 : 0 < k3)
    (eKs : Ks = k1 + k2 + k3) (eJs : Js = k1 * (k2 + k3) / Ks) :
    Js = k1 - k1 ^ 2 / Ks := by
  subst eJs eKs
  field_simp
  ring

/-- The steady static flux k1k3/(k1 + k3) equals the formation rate k1 minus k1²/(k1 + k3). -/
theorem static_flux_eq_formation_rate_minus_deficit (k1 k3 J0s : ℝ) (hk1 : 0 < k1) (hk3 : 0 < k3) (eJ0s : J0s = k1 * k3 / (k1 + k3)) :
    J0s = k1 - k1 ^ 2 / (k1 + k3) := by
  subst eJ0s
  field_simp
  ring

/-- The steady polishing flux exceeds the steady static flux by Gs = k1²k2/((k1 + k3)Ks). -/
theorem polishing_flux_minus_static_flux_eq_gain (k1 k2 k3 Ks Gs J0s Js : ℝ) (hk1 : 0 < k1) (hk2 : 0 < k2) (hk3 : 0 < k3)
    (eKs : Ks = k1 + k2 + k3) (eGs : Gs = k1 ^ 2 * k2 / ((k1 + k3) * Ks))
    (eJ0s : J0s = k1 * k3 / (k1 + k3)) (eJs : Js = k1 * (k2 + k3) / Ks) :
    Js - J0s = Gs := by
  subst eJs eJ0s eGs eKs
  field_simp
  ring

/-- The mechanical gain equals the abraded flux k2·ths times the static coverage th0. -/
theorem gain_eq_abraded_flux_times_static_coverage (k1 k2 k3 Ks Gs th0 ths : ℝ) (hk1 : 0 < k1) (hk2 : 0 < k2) (hk3 : 0 < k3)
    (eKs : Ks = k1 + k2 + k3) (eGs : Gs = k1 ^ 2 * k2 / ((k1 + k3) * Ks))
    (eth0 : th0 = k1 / (k1 + k3)) (eths : ths = k1 / Ks) :
    Gs = k2 * ths * th0 := by
  subst eths eth0 eGs eKs
  field_simp

/-- The dissolution flux lost in going from static etching to polishing, k3(th0 − ths), equals the fraction 1 − th0 of the abraded flux k2·ths. -/
theorem lost_dissolution_eq_fraction_of_abraded_flux (k1 k2 k3 th0 Ks ths : ℝ) (hk1 : 0 < k1) (hk2 : 0 < k2) (hk3 : 0 < k3)
    (eth0 : th0 = k1 / (k1 + k3)) (eKs : Ks = k1 + k2 + k3) (eths : ths = k1 / Ks) :
    k3 * (th0 - ths) = k2 * ths * (1 - th0) := by
  subst eths eKs eth0
  field_simp
  ring

/-- The quantity k1²/(k1 + k3) equals the formation rate minus the steady static flux. -/
theorem formation_rate_minus_static_flux (k1 k3 J0s : ℝ) (hk1 : 0 < k1) (hk3 : 0 < k3) (eJ0s : J0s = k1 * k3 / (k1 + k3)) :
    k1 ^ 2 / (k1 + k3) = k1 - J0s := by
  subst eJ0s
  field_simp
  ring

/-- At the abrasion rate k2 = k1 + k3, the expression for the gain equals half of k1²/(k1 + k3). -/
theorem gain_when_abrasion_rate_eq_formation_plus_dissolution (k1 k3 : ℝ) (hk1 : 0 < k1) (hk3 : 0 < k3) :
    k1 ^ 2 * (k1 + k3) / ((k1 + k3) * (k1 + (k1 + k3) + k3)) = k1 ^ 2 / (2 * (k1 + k3)) := by
  field_simp
  ring

/-- The coverage ths + (th0 − ths)·exp(−Ks·t) satisfies the rate equation with abrasion at every time t > 0. -/
theorem transient_coverage_solves_rate_equation (k1 k2 k3 t Ks th0 ths tht : ℝ) (hk1 : 0 < k1) (hk2 : 0 < k2) (hk3 : 0 < k3) (ht : 0 < t)
    (eKs : Ks = k1 + k2 + k3) (eth0 : th0 = k1 / (k1 + k3)) (eths : ths = k1 / Ks)
    (etht : tht = ths + (th0 - ths) * exp ((-Ks) * t)) :
    deriv (fun t ↦ k1 / (k1 + k2 + k3) + (k1 / (k1 + k3) - k1 / (k1 + k2 + k3)) * exp ((-(k1 + k2 + k3)) * t)) t = k1 * (1 - tht) - (k2 + k3) * tht := by
  subst etht eths eth0 eKs
  have hder : HasDerivAt (fun t ↦ k1 / (k1 + k2 + k3) + (k1 / (k1 + k3) - k1 / (k1 + k2 + k3)) * exp ((-(k1 + k2 + k3)) * t)) _ t :=
    (((hasDerivAt_id' _).const_mul (-(k1 + k2 + k3))).exp.const_mul (k1 / (k1 + k3) - k1 / (k1 + k2 + k3))).const_add (k1 / (k1 + k2 + k3))
  rw [hder.deriv]
  field_simp
  ring

/-- At t = 0, the expression for the transient coverage equals the static coverage th0. -/
theorem transient_coverage_starts_at_static_coverage (k1 k2 k3 th0 : ℝ) (hk1 : 0 < k1) (hk2 : 0 < k2) (hk3 : 0 < k3)
    (eth0 : th0 = k1 / (k1 + k3)) :
    k1 / (k1 + k2 + k3) + (k1 / (k1 + k3) - k1 / (k1 + k2 + k3)) * exp ((-(k1 + k2 + k3)) * 0) = th0 := by
  subst eth0
  norm_num

/-- At a time t > 0 after abrasion is switched on, the flux (k2 + k3)·tht minus the static flux equals the steady gain Gs plus the term (k2·th0 − Gs)·exp(−Ks·t). -/
theorem excess_flux_eq_gain_plus_decaying_exponential (k1 k2 k3 t Ks Gs J0s th0 ths tht : ℝ) (hk1 : 0 < k1) (hk2 : 0 < k2) (hk3 : 0 < k3)
    (ht : 0 < t) (eKs : Ks = k1 + k2 + k3) (eGs : Gs = k1 ^ 2 * k2 / ((k1 + k3) * Ks))
    (eJ0s : J0s = k1 * k3 / (k1 + k3)) (eth0 : th0 = k1 / (k1 + k3)) (eths : ths = k1 / Ks)
    (etht : tht = ths + (th0 - ths) * exp ((-Ks) * t)) :
    (k2 + k3) * tht - J0s = Gs + (k2 * th0 - Gs) * exp ((-Ks) * t) := by
  subst etht eths eth0 eJ0s eGs eKs
  field_simp
  ring

end MechanicalGainOverStaticEtchingFor
